import Mathlib

/-!
# Light loss by two-photon and free-carrier absorption in a waveguide

Continuous light travels along a uniform waveguide, where two-photon absorption creates absorbing carriers. The steady intensity obeys dI/dz = −aa·I−bb·I²−KK·I³ (full model); the reduced model omits bb·I². Here z is distance, aa the linear loss coefficient, bb the two-photon coefficient, and KK = σ·τ·bb/(2ħw) the cubic carrier-loss coefficient, with pair cross-section σ, lifetime τ and angular frequency w. J0 is the input intensity, except in the loss ratio, where it is the local intensity.

EE is the electric field amplitude's modulus, nn the background refractive index, cc the vacuum light speed and e0 the vacuum permittivity, so I = nn·cc·e0·EE²/2. Two-photon absorption adds i·ch·EE² to the relative permittivity. For weak perturbations and a slowly varying envelope, the intensity loss coefficient is w/(nn·cc) times the relative permittivity's imaginary part.
-/

open Real

namespace LightLossByTwoPhotonAnd

/-- The function u(z) = exp(2·aa·z)/J0² + (KK/aa)·(exp(2·aa·z) − 1), the reduced model's expression for 1/I², satisfies du/dz = 2·aa·u + 2·KK for z > 0. -/
theorem inverse_square_intensity_satisfies_linear_equation (z aa KK J0 : ℝ) (hz : 0 < z) (haa : 0 < aa) (hKK : 0 < KK) (hJ0 : 0 < J0) :
    deriv (fun z ↦ exp (2 * aa * z) / J0 ^ 2 + KK / aa * (exp (2 * aa * z) - 1)) z = 2 * aa * (exp (2 * aa * z) / J0 ^ 2 + KK / aa * (exp (2 * aa * z) - 1)) + 2 * KK := by
  have hder : HasDerivAt (fun z ↦ exp (2 * aa * z) / J0 ^ 2 + KK / aa * (exp (2 * aa * z) - 1)) _ z :=
    (((hasDerivAt_id' _).const_mul (2 * aa)).exp.div_const (J0 ^ 2)).fun_add ((((hasDerivAt_id' _).const_mul (2 * aa)).exp.sub_const 1).const_mul (KK / aa))
  rw [hder.deriv]
  field_simp
  ring

/-- The reduced model's intensity formula J0·exp(−aa·z)/√(1 + (KK·J0²/aa)·(1 − exp(−2·aa·z))) equals the input intensity J0 at z = 0. -/
theorem reduced_intensity_at_entrance_equals_input (aa KK J0 : ℝ) (haa : 0 < aa) (hKK : 0 < KK) (hJ0 : 0 < J0)
    (hne : √(1 + KK * J0 ^ 2 / aa * (1 - exp ((-2) * aa * 0))) ≠ 0) :
    J0 * exp ((-aa) * 0) / √(1 + KK * J0 ^ 2 / aa * (1 - exp ((-2) * aa * 0))) = J0 := by
  norm_num

/-- The two-photon loss coefficient (w/(nn·cc))·ch·EE² equals bb·I, with bb = 2·w·ch/(nn²·cc²·e0) and I = nn·cc·e0·EE²/2. -/
theorem two_photon_loss_coefficient_linear_in_intensity (w EE nn cc e0 ch : ℝ) (hw : 0 < w) (hEE : 0 < EE) (hnn : 0 < nn) (hcc : 0 < cc)
    (he0 : 0 < e0) (hch : 0 < ch) :
    w / (nn * cc) * ch * EE ^ 2 = 2 * w * ch / (nn ^ 2 * cc ^ 2 * e0) * (nn * cc * e0 * EE ^ 2 / 2) := by
  field_simp

/-- The mean power per unit volume dissipated by two-photon absorption, w·e0·ch·EE⁴/2, equals bb·I², with bb = 2·w·ch/(nn²·cc²·e0) and I = nn·cc·e0·EE²/2. -/
theorem two_photon_dissipated_power_quadratic_in_intensity (w EE nn cc e0 ch : ℝ) (hw : 0 < w) (hEE : 0 < EE) (hnn : 0 < nn) (hcc : 0 < cc)
    (he0 : 0 < e0) (hch : 0 < ch) :
    w * e0 * ch * EE ^ 4 / 2 = 2 * w * ch / (nn ^ 2 * cc ^ 2 * e0) * (nn * cc * e0 * EE ^ 2 / 2) ^ 2 := by
  field_simp

/-- At the same local intensity J0, the intensity lost per unit length in the full model divided by that in the reduced model equals 1 + bb·J0/(aa + KK·J0²). -/
theorem full_to_reduced_loss_ratio (aa KK J0 bb : ℝ) (haa : 0 < aa) (hKK : 0 < KK) (hJ0 : 0 < J0) (hbb : 0 < bb) :
    (aa * J0 + bb * J0 ^ 2 + KK * J0 ^ 3) / (aa * J0 + KK * J0 ^ 3) = 1 + bb * J0 / (aa + KK * J0 ^ 2) := by
  field_simp
  ring

end LightLossByTwoPhotonAnd
